import Mathlib

/-!
# Calibration error in the susceptibility of a random spin chain

Donor spins 1/2 in a row are coupled by random antiferromagnetic exchange. Let y be the susceptibility times temperature T, divided by its value for free spins. In the random-singlet picture, with pairs bound more strongly than k_B T frozen and all other spins free, z = 1/√y is a straight line, z = pa + pb·px. Here px = ln(T_r/T), T_r is a fixed reference temperature, pa is the intercept and pb the slope. The magnetic specific heat per spin is then 2 k_B ln 2 · pb/z³. The line reaches a chosen value z = pm at the temperature T with ln(T/T_r) = (pa − pm)/pb. A common calibration error pe multiplies every recorded y by 1 + pe, and so divides both pa and pb by √(1 + pe).
-/

open Real

namespace CalibrationErrorInTheSusceptibilityOf

/-- The value of ln(T/T_r) at which the recorded line reaches z = pm has the derivative −pm/(2·pb) with respect to the calibration error pe, taken at pe = 0. -/
theorem deriv_log_temperature_wrt_calibration_error (pa pb pm : ℝ) (hpa : 0 < pa) (hpb : 0 < pb) (hpm : 0 < pm) (hne : pb / √(1 + 0) ≠ 0)
    (hne1 : √(1 + 0) ≠ 0) :
    deriv (fun pe ↦ (pa / √(1 + pe) - pm) / (pb / √(1 + pe))) 0 = (-pm) / (2 * pb) := by
  have hder : HasDerivAt (fun pe ↦ (pa / √(1 + pe) - pm) / (pb / √(1 + pe))) _ 0 :=
    (((hasDerivAt_const _ pa).fun_div (((hasDerivAt_id' _).const_add 1).sqrt (by positivity)) (by positivity)).sub_const pm).fun_div ((hasDerivAt_const _ pb).fun_div (((hasDerivAt_id' _).const_add 1).sqrt (by positivity)) (by positivity)) (by positivity)
  rw [hder.deriv]
  field_simp
  ring

/-- A calibration error that multiplies y by 1 + pe also multiplies pb/z³, the factor that sets the specific heat, by exactly 1 + pe. -/
theorem specific_heat_factor_scales_with_calibration (pa pb pe px : ℝ) (hpa : 0 < pa) (hpb : 0 < pb) (hpe : 0 < pe) (hpx : 0 < px) :
    pb / √(1 + pe) / ((pa + pb * px) / √(1 + pe)) ^ 3 = (1 + pe) * pb / (pa + pb * px) ^ 3 := by
  grind

end CalibrationErrorInTheSusceptibilityOf
